import Mathlib

/-!
# Drift and diffusion currents in a long-channel transistor

A long n-channel transistor has a gradual channel of width w and length l, with constant electron mobility u. The electrons are non-degenerate, and the current is steady, without recombination. Cs is the oxide capacitance per area, and ph is the thermal voltage k_BT/e. The mobile charge per area (its magnitude) is taken as linear in the surface potential at fixed gate voltage, with slope −m·Cs. Divided by 2·m·Cs·ph, this charge is a at the source and b at the drain.

The specific current is 2·m·u·Cs·(w/l)·ph². In units of it, drift and diffusion together give the drain current (a² + a) − (b² + b), while the drift term alone, averaged over the channel length, gives a² − b².
-/

open Real

namespace DriftAndDiffusionCurrentsInA

/-- The diffusion current for a mobile charge per area that falls linearly from 2·m·Cs·ph·a at the source to zero at the drain equals the specific current times a. -/
theorem diffusion_current_eq_specific_current_mul_source_charge (a Cs m u w l ph : ℝ) (ha : 0 < a) (hCs : 0 < Cs) (hm : 0 < m) (hu : 0 < u) (hw : 0 < w)
    (hl : 0 < l) (hph : 0 < ph) :
    u * ph * w * (2 * m * Cs * ph * a) / l = 2 * m * u * Cs * (w / l) * ph ^ 2 * a := by
  ring

/-- For positive end charges with a² ≠ b², the ratio of the current expression with drift and diffusion to the one with drift alone is 1 + 1/(a + b). -/
theorem total_to_drift_current_ratio (a b : ℝ) (ha : 0 < a) (hb : 0 < b) (hne : a ^ 2 - b ^ 2 ≠ 0) :
    (a ^ 2 + a - (b ^ 2 + b)) / (a ^ 2 - b ^ 2) = 1 + 1 / (a + b) := by
  field_simp
  ring

end DriftAndDiffusionCurrentsInA
